import Mathlib

/-!
# Broken-bond fractions and their time slopes under hot-carrier stress

Hot-carrier stress breaks bonds at the gated fin surface of a FinFET. All bonds are intact at stress time t = 0, and a broken bond stays broken. In the first three theorems each bond breaks independently at its own constant rate. For a single rate k, the expected broken fraction is 1 − exp(−k·t), and x stands for k·t. For rates spread with probability density tau·exp(−k·tau), where tau is a time constant, the expected broken fraction is t/(t + tau). A slope per unit of ln t is t times the derivative with respect to t.

In the last theorem all intact bonds share the rate k₀·(1 + b·Pfb), where Pfb is the broken fraction, k₀ the initial rate and b the feedback strength. There x stands for k₀·t.
-/

open Real

namespace BrokenBondFractionsAndTheirTime

/-- For a single constant rate, take the broken fraction 1 − exp(−x) minus its slope per unit of ln t, x·exp(−x). The derivative of this difference with respect to x is x·exp(−x) for x > 0. -/
theorem deriv_broken_fraction_sub_log_time_slope (x : ℝ) (hx : 0 < x) :
    deriv (fun x ↦ 1 - exp (-x) - x * exp (-x)) x = x * exp (-x) := by
  have hder : HasDerivAt (fun x ↦ 1 - exp (-x) - x * exp (-x)) _ x :=
    ((hasDerivAt_id' _).fun_neg.exp.const_sub 1).fun_sub ((hasDerivAt_id' _).fun_mul (hasDerivAt_id' _).fun_neg.exp)
  rw [hder.deriv]
  ring

/-- For bonds with a single constant break rate k, the broken fraction 1 − exp(−k·t) has the slope k·t·exp(−k·t) per unit of ln t. -/
theorem log_time_slope_single_rate (k t : ℝ) (hk : 0 < k) (ht : 0 < t) :
    t * deriv (fun t ↦ 1 - exp ((-k) * t)) t = k * t * exp ((-k) * t) := by
  have hder : HasDerivAt (fun t ↦ 1 - exp ((-k) * t)) _ t :=
    ((hasDerivAt_id' _).const_mul (-k)).exp.const_sub 1
  rw [hder.deriv]
  ring

/-- For exponentially distributed break rates, the broken fraction t/(t + tau) has the slope t·tau/(t + tau)² per unit of ln t. -/
theorem log_time_slope_exponential_rate_distribution (t tau : ℝ) (ht : 0 < t) (htau : 0 < tau) :
    t * deriv (fun t ↦ t / (t + tau)) t = t * tau / (t + tau) ^ 2 := by
  have hder : HasDerivAt (fun t ↦ t / (t + tau)) _ t :=
    (hasDerivAt_id' _).fun_div ((hasDerivAt_id' _).add_const tau) (by positivity)
  rw [hder.deriv]
  ring

/-- With positive feedback strength b, the broken fraction Pfb = (exp((1 + b)·x) − 1)/(exp((1 + b)·x) + b) satisfies the rate equation dPfb/dx = (1 + b·Pfb)·(1 − Pfb) for x > 0. -/
theorem feedback_broken_fraction_satisfies_rate_equation (x b Pfb : ℝ) (hx : 0 < x) (hb : 0 < b)
    (ePfb : Pfb = (exp ((1 + b) * x) - 1) / (exp ((1 + b) * x) + b)) :
    deriv (fun x ↦ (exp ((1 + b) * x) - 1) / (exp ((1 + b) * x) + b)) x = (1 + b * Pfb) * (1 - Pfb) := by
  subst ePfb
  have hder : HasDerivAt (fun x ↦ (exp ((1 + b) * x) - 1) / (exp ((1 + b) * x) + b)) _ x :=
    (((hasDerivAt_id' _).const_mul (1 + b)).exp.sub_const 1).fun_div (((hasDerivAt_id' _).const_mul (1 + b)).exp.add_const b) (by positivity)
  rw [hder.deriv]
  field_simp
  ring

end BrokenBondFractionsAndTheirTime
